import Mathlib

/-!
# Spin-flop of a perpendicular synthetic antiferromagnet: energy valley and barrier

Two equal, uniformly magnetized layers (magnetization Mₛ, thickness t, effective perpendicular anisotropy K, unit directions m₁, m₂) couple antiferromagnetically with energy J·m₁·m₂ per area, in a normal field b. The exchange field bE = J/(Mₛt) exceeds the anisotropy field bA = 2K/Mₛ. Write Ps = 2bE+bA, Qs = 2bE−bA, Ds = Ps−2bA·x. Here cc is the net moment as a fraction of saturation, and x = sin²ϑ, with ϑ the angle between m₁−m₂ and the normal.

For moments coplanar with the normal, the energy divided by one layer's moment, measured from the antiparallel state (x=0, cc=0), is fs = bA·x+Ds·cc²−2b·cc·√x. Its minimum over cc is the valley energy gs = bA·x−b²x/Ds, provided b√x/Ds ≤ 1. For b<Qs, x=1 is the flopped state. The field bup = √(bA·Ps) is the antiparallel state's stability limit. Inside the hysteresis window, below saturation, xst = (Ps/(2bA))·(1−b/bup) locates the barrier.
-/

open Real

namespace SpinFlopOfAPerpendicularSynthetic

/-- Completing the square in the net moment cc writes the energy fs as the valley energy gs plus Ds·(cc − b√x/Ds)². -/
theorem energy_eq_valley_energy_add_square (bE bA b cc x Ps Ds fs gs : ℝ) (hbE : 0 < bE) (hbA : 0 < bA) (hb : 0 < b) (hcc : 0 < cc)
    (hx : 0 < x) (hne : Ds ≠ 0) (ePs : Ps = 2 * bE + bA) (eDs : Ds = Ps - 2 * bA * x)
    (efs : fs = bA * x + Ds * cc ^ 2 - 2 * b * cc * √x) (egs : gs = bA * x - b ^ 2 * x / Ds) :
    fs = gs + Ds * (cc - b * √x / Ds) ^ 2 := by
  subst egs efs eDs ePs
  grind

/-- At fixed x, the derivative of the energy with respect to the net moment vanishes at cc = b√x/Ds. -/
theorem energy_stationary_in_net_moment (bE bA b x Ps Ds : ℝ) (hbE : 0 < bE) (hbA : 0 < bA) (hb : 0 < b) (hx : 0 < x)
    (hne : Ds ≠ 0) (ePs : Ps = 2 * bE + bA) (eDs : Ds = Ps - 2 * bA * x) :
    deriv (fun cc ↦ bA * x + (2 * bE + bA - 2 * bA * x) * cc ^ 2 - 2 * b * cc * √x) (b * √x / Ds) = 0 := by
  subst eDs ePs
  have hder : HasDerivAt (fun cc ↦ bA * x + (2 * bE + bA - 2 * bA * x) * cc ^ 2 - 2 * b * cc * √x) _ (b * √x / (2 * bE + bA - 2 * bA * x)) :=
    ((((hasDerivAt_id' _).fun_pow 2).const_mul (2 * bE + bA - 2 * bA * x)).const_add (bA * x)).fun_sub (((hasDerivAt_id' _).const_mul (2 * b)).mul_const (√x))
  rw [hder.deriv]
  grind

/-- The derivative of the valley energy with respect to x is bA − b²·Ps/Ds². -/
theorem valley_energy_slope (bE bA b x Ps Ds : ℝ) (hbE : 0 < bE) (hbA : 0 < bA) (hb : 0 < b) (hx : 0 < x)
    (hne : 2 * bE + bA - 2 * bA * x ≠ 0) (hne1 : Ds ^ 2 ≠ 0) (ePs : Ps = 2 * bE + bA)
    (eDs : Ds = Ps - 2 * bA * x) :
    deriv (fun x ↦ bA * x - b ^ 2 * x / (2 * bE + bA - 2 * bA * x)) x = bA - b ^ 2 * Ps / Ds ^ 2 := by
  subst eDs ePs
  have hder : HasDerivAt (fun x ↦ bA * x - b ^ 2 * x / (2 * bE + bA - 2 * bA * x)) _ x :=
    ((hasDerivAt_id' _).const_mul bA).fun_sub (((hasDerivAt_id' _).const_mul (b ^ 2)).fun_div (((hasDerivAt_id' _).const_mul (2 * bA)).const_sub (2 * bE + bA)) hne)
  rw [hder.deriv]
  ring

/-- At the flopped end x = 1, the valley energy equals bA − b²/Qs. -/
theorem valley_energy_at_flopped_end (bE bA b Qs : ℝ) (hbE : 0 < bE) (hbA : 0 < bA) (hb : 0 < b)
    (hne : 2 * bE + bA - 2 * bA * 1 ≠ 0) (hne1 : Qs ≠ 0) (eQs : Qs = 2 * bE - bA) :
    bA * 1 - b ^ 2 * 1 / (2 * bE + bA - 2 * bA * 1) = bA - b ^ 2 / Qs := by
  subst eQs
  ring

/-- At the antiparallel end x = 0, the derivative of the valley energy with respect to x is bA − b²/Ps. -/
theorem valley_slope_at_antiparallel_end (bE bA b Ps : ℝ) (hbE : 0 < bE) (hbA : 0 < bA) (hb : 0 < b)
    (hne : 2 * bE + bA - 2 * bA * 0 ≠ 0) (ePs : Ps = 2 * bE + bA) :
    deriv (fun x ↦ bA * x - b ^ 2 * x / (2 * bE + bA - 2 * bA * x)) 0 = bA - b ^ 2 / Ps := by
  subst ePs
  have hder : HasDerivAt (fun x ↦ bA * x - b ^ 2 * x / (2 * bE + bA - 2 * bA * x)) _ 0 :=
    ((hasDerivAt_id' _).const_mul bA).fun_sub (((hasDerivAt_id' _).const_mul (b ^ 2)).fun_div (((hasDerivAt_id' _).const_mul (2 * bA)).const_sub (2 * bE + bA)) (by positivity))
  rw [hder.deriv]
  grind

/-- At the flopped end x = 1, the derivative of the valley energy with respect to x is bA − b²·Ps/Qs². -/
theorem valley_slope_at_flopped_end (bE bA b Ps Qs : ℝ) (hbE : 0 < bE) (hbA : 0 < bA) (hb : 0 < b)
    (hne : 2 * bE + bA - 2 * bA * 1 ≠ 0) (hne1 : Qs ^ 2 ≠ 0) (ePs : Ps = 2 * bE + bA)
    (eQs : Qs = 2 * bE - bA) :
    deriv (fun x ↦ bA * x - b ^ 2 * x / (2 * bE + bA - 2 * bA * x)) 1 = bA - b ^ 2 * Ps / Qs ^ 2 := by
  subst eQs ePs
  have hder : HasDerivAt (fun x ↦ bA * x - b ^ 2 * x / (2 * bE + bA - 2 * bA * x)) _ 1 :=
    ((hasDerivAt_id' _).const_mul bA).fun_sub (((hasDerivAt_id' _).const_mul (b ^ 2)).fun_div (((hasDerivAt_id' _).const_mul (2 * bA)).const_sub (2 * bE + bA)) (by positivity))
  rw [hder.deriv]
  ring

/-- With the net moment saturated, cc = 1, the energy equals Ps − bA·x − 2b√x. -/
theorem energy_at_saturated_net_moment (bE bA b x Ps : ℝ) (hbE : 0 < bE) (hbA : 0 < bA) (hb : 0 < b) (hx : 0 < x)
    (ePs : Ps = 2 * bE + bA) :
    bA * x + (2 * bE + bA - 2 * bA * x) * 1 ^ 2 - 2 * b * 1 * √x = Ps - bA * x - 2 * b * √x := by
  subst ePs
  ring

/-- The parallel state with both moments along the field (cc = 1, x = 1) has energy 2(bE − b) relative to the antiparallel state. -/
theorem parallel_state_energy (bE bA b : ℝ) (hbE : 0 < bE) (hbA : 0 < bA) (hb : 0 < b) :
    bA * 1 + (2 * bE + bA - 2 * bA * 1) * 1 ^ 2 - 2 * b * 1 * √1 = 2 * (bE - b) := by
  ring

/-- The square of the saturation field Qs minus the square of the antiparallel state's stability limit bup equals 2bE·(2bE − 3bA). -/
theorem saturation_field_sq_sub_upper_limit_sq (bE bA Qs bup : ℝ) (hbE : 0 < bE) (hbA : 0 < bA) (eQs : Qs = 2 * bE - bA)
    (ebup : bup = √(bA * (2 * bE + bA))) :
    Qs ^ 2 - bup ^ 2 = 2 * bE * (2 * bE - 3 * bA) := by
  subst ebup eQs
  rw [Real.sq_sqrt (by positivity)]
  ring

/-- At x = xst, the coefficient 2bE + bA − 2bA·x of cc² in the energy equals Ps·b/bup. -/
theorem quadratic_coefficient_at_barrier_position (bE bA b Ps bup xst : ℝ) (hbE : 0 < bE) (hbA : 0 < bA) (hb : 0 < b)
    (ePs : Ps = 2 * bE + bA) (ebup : bup = √(bA * (2 * bE + bA)))
    (exst : xst = Ps / (2 * bA) * (1 - b / bup)) :
    2 * bE + bA - 2 * bA * xst = Ps * b / bup := by
  subst exst ebup ePs
  field_simp
  ring

/-- The derivative of the valley energy with respect to x vanishes at x = xst. -/
theorem valley_energy_stationary_at_barrier_position (bE bA b Ps bup xst : ℝ) (hbE : 0 < bE) (hbA : 0 < bA) (hb : 0 < b)
    (hne : 2 * bE + bA - 2 * bA * xst ≠ 0) (ePs : Ps = 2 * bE + bA)
    (ebup : bup = √(bA * (2 * bE + bA))) (exst : xst = Ps / (2 * bA) * (1 - b / bup)) :
    deriv (fun x ↦ bA * x - b ^ 2 * x / (2 * bE + bA - 2 * bA * x)) xst = 0 := by
  subst exst ebup ePs
  have hder : HasDerivAt (fun x ↦ bA * x - b ^ 2 * x / (2 * bE + bA - 2 * bA * x)) _ ((2 * bE + bA) / (2 * bA) * (1 - b / √(bA * (2 * bE + bA)))) :=
    ((hasDerivAt_id' _).const_mul bA).fun_sub (((hasDerivAt_id' _).const_mul (b ^ 2)).fun_div (((hasDerivAt_id' _).const_mul (2 * bA)).const_sub (2 * bE + bA)) (by positivity))
  rw [hder.deriv]
  grind

/-- At x = xst, the valley energy, measured from the antiparallel state, equals (bup − b)²/(2bA). -/
theorem valley_energy_at_barrier_position (bE bA b bup Ps xst : ℝ) (hbE : 0 < bE) (hbA : 0 < bA) (hb : 0 < b)
    (hne : 2 * bE + bA - 2 * bA * xst ≠ 0) (ebup : bup = √(bA * (2 * bE + bA)))
    (ePs : Ps = 2 * bE + bA) (exst : xst = Ps / (2 * bA) * (1 - b / bup)) :
    bA * xst - b ^ 2 * xst / (2 * bE + bA - 2 * bA * xst) = (bup - b) ^ 2 / (2 * bA) := by
  subst exst ePs ebup
  grind

end SpinFlopOfAPerpendicularSynthetic
